import Mathlib

/-!
# Wall and ripple energy of a type I superconducting sphere in the intermediate state

A type I sphere of radius rr (demagnetising factor 1/3, critical field Hc) is modelled by straight normal and superconducting laminae parallel to the applied field hh·Hc, with period aa ≪ rr and sharp walls. The normal fraction is x, the induction in normal layers is hn·μ₀Hc, and the mean induction is bb·μ₀Hc, with bb = x·hn. The wall energy per area is dd·μ₀Hc²/2, defining the length dd. Energies are in units of μ₀Hc² times the sphere's volume.

The induction's jth Fourier harmonic has amplitude hn·2sin(πjx)/(πj), in units of μ₀Hc, and wavenumber 2πj/aa; it produces a field ripple outside the sphere. With uu = √(Σⱼ sin²(πjx)/j³), walls and ripple contribute dd/aa + 3hn²uu²aa/(16π²rr) to the Gibbs energy. At the period astar = (4π/(hn·uu))√(dd·rr/3) this equals ee·bb·uu/x, where ee = √(3dd/rr)/(2π). These energy expressions are taken as premises.
-/

open Real

namespace WallAndRippleEnergyOfA

/-- The ripple energy of the third harmonic, written as its squared amplitude times the surface factor π²rr²/2, divided by four times its wavenumber and by the sphere's volume, equals 3hn²aa/(16π²rr) times sin²(3πx)/27. -/
theorem third_harmonic_ripple_energy (x aa rr hn : ℝ) (hx : 0 < x) (haa : 0 < aa) (hrr : 0 < rr) (hhn : 0 < hn) :
    (hn * 2 * sin (3 * π * x) / (3 * π)) ^ 2 * (π ^ 2 * rr ^ 2 / 2) / (4 * (6 * π / aa)) / (4 * π * rr ^ 3 / 3) = 3 * hn ^ 2 * aa / (16 * π ^ 2 * rr) * (sin (3 * π * x)) ^ 2 / 27 := by
  field_simp
  ring

/-- The sum of the wall and ripple energies has zero derivative with respect to the period at astar = (4π/(hn·uu))√(dd·rr/3). -/
theorem wall_plus_ripple_energy_stationary_in_period (dd rr uu hn astar : ℝ) (hdd : 0 < dd) (hrr : 0 < rr) (huu : 0 < uu) (hhn : 0 < hn)
    (eastar : astar = 4 * π / (hn * uu) * √(dd * rr / 3)) :
    1 + deriv (fun aa ↦ dd / aa + 3 * hn ^ 2 * uu ^ 2 * aa / (16 * π ^ 2 * rr)) astar = 1 := by
  subst eastar
  have hder : HasDerivAt (fun aa ↦ dd / aa + 3 * hn ^ 2 * uu ^ 2 * aa / (16 * π ^ 2 * rr)) _ (4 * π / (hn * uu) * √(dd * rr / 3)) :=
    ((hasDerivAt_const _ dd).fun_div (hasDerivAt_id' _) (by positivity)).fun_add (((hasDerivAt_id' _).const_mul (3 * hn ^ 2 * uu ^ 2)).div_const (16 * π ^ 2 * rr))
  rw [hder.deriv]
  field_simp
  rw [Real.sq_sqrt (by positivity)]
  ring

/-- At fixed normal fraction x and applied field, the sphere's Gibbs energy, including the wall and ripple term ee·bb·uu/x, has zero derivative with respect to the reduced mean induction at bb = (3·hh·x − 2·ee·uu)/(2 + x). -/
theorem gibbs_energy_stationary_in_mean_induction (x hh uu ee : ℝ) (hx : 0 < x) (hhh : 0 < hh) (huu : 0 < uu) (hee : 0 < ee) :
    1 + deriv (fun bb ↦ (-(1 - x)) / 2 + bb ^ 2 * (1 - x) / (2 * x) + 3 * (bb - hh) ^ 2 / 4 + ee * bb * uu / x) ((3 * hh * x - 2 * ee * uu) / (2 + x)) = 1 := by
  have hder : HasDerivAt (fun bb ↦ (-(1 - x)) / 2 + bb ^ 2 * (1 - x) / (2 * x) + 3 * (bb - hh) ^ 2 / 4 + ee * bb * uu / x) _ ((3 * hh * x - 2 * ee * uu) / (2 + x)) :=
    ((((((hasDerivAt_id' _).fun_pow 2).mul_const (1 - x)).div_const (2 * x)).const_add ((-(1 - x)) / 2)).fun_add (((((hasDerivAt_id' _).sub_const hh).fun_pow 2).const_mul 3).div_const 4)).fun_add ((((hasDerivAt_id' _).const_mul ee).mul_const uu).div_const x)
  rw [hder.deriv]
  grind

end WallAndRippleEnergyOfA
